import Mathlib

/-!
# Threshold shifts in ageing pMOS transistors: two-trap and Poisson defect counts

In pMOS transistors under negative bias stress, each of n charged defects shifts the threshold voltage by a random step. The steps are exponential with mean hs, independent of one another and of n, and add up to the shift magnitude S. The count's generating function is G(z) = ⟨zⁿ⟩, averaged over devices, and ⟨exp(−uS)⟩ = G(1/(1+hs·u)), with u the Laplace variable.

In the two-trap model, half the devices have no trap and half have two, each charged independently with probability p. Thus G(z) = 1/2 + (1−p+pz)²/2, and the mean count is p. A trap starts neutral, captures a hole at rate 1/tcs when neutral, and emits it at rate 1/tes when charged; ts is the stress time.

For a Poisson count with mean Ns, G(z) = exp(Ns·(z−1)).
-/

open Real

namespace ThresholdShiftsInAgeingPmosTransistors

/-- The two-trap generating function expands as P₀ + P₁z + P₂z², where P₀ = 1 − p + p²/2, P₁ = p(1 − p) and P₂ = p²/2 are the probabilities of zero, one and two charged defects. -/
theorem two_trap_generating_function_in_powers_of_z (z p : ℝ) (hz : 0 < z) (hp : 0 < p) :
    1 / 2 + (1 - p + p * z) ^ 2 / 2 = 1 - p + p ^ 2 / 2 + p * (1 - p) * z + p ^ 2 / 2 * z ^ 2 := by
  ring

/-- The trap occupation p(ts) = tes/(tcs + tes)·[1 − exp(−ts·(1/tcs + 1/tes))] satisfies the capture and emission rate equation dp/dts = (1 − p)/tcs − p/tes. -/
theorem trap_occupation_satisfies_rate_equation (ts tcs tes : ℝ) (hts : 0 < ts) (htcs : 0 < tcs) (htes : 0 < tes) :
    deriv (fun ts ↦ tes / (tcs + tes) * (1 - exp ((-ts) * (1 / tcs + 1 / tes)))) ts = (1 - tes / (tcs + tes) * (1 - exp ((-ts) * (1 / tcs + 1 / tes)))) / tcs - tes / (tcs + tes) * (1 - exp ((-ts) * (1 / tcs + 1 / tes))) / tes := by
  have hder : HasDerivAt (fun ts ↦ tes / (tcs + tes) * (1 - exp ((-ts) * (1 / tcs + 1 / tes)))) _ ts :=
    (((hasDerivAt_id' _).fun_neg.mul_const (1 / tcs + 1 / tes)).exp.const_sub 1).const_mul (tes / (tcs + tes))
  rw [hder.deriv]
  field_simp
  ring

/-- The expression Ns·(1/(1 + hs·u) − 1), which is ln⟨exp(−uS)⟩ for a Poisson count, equals −Ns·hs·u/(1 + hs·u). -/
theorem poisson_shift_log_laplace_transform_as_single_fraction (hs u Ns : ℝ) (hhs : 0 < hs) (hu : 0 < u) (hNs : 0 < Ns) :
    Ns * (1 / (1 + hs * u) - 1) = (-Ns) * hs * u / (1 + hs * u) := by
  field_simp
  ring

/-- Minus the derivative of Ns·(1/(1 + hs·u) − 1) with respect to u at u = 0 equals Ns·hs. This is the first cumulant, or mean, of the shift for a Poisson count. -/
theorem poisson_shift_first_cumulant (hs Ns : ℝ) (hhs : 0 < hs) (hNs : 0 < Ns) (hne : 1 + hs * 0 ≠ 0) :
    -deriv (fun u ↦ Ns * (1 / (1 + hs * u) - 1)) 0 = Ns * hs := by
  have hder : HasDerivAt (fun u ↦ Ns * (1 / (1 + hs * u) - 1)) _ 0 :=
    (((hasDerivAt_const _ 1).fun_div (((hasDerivAt_id' _).const_mul hs).const_add 1) (by positivity)).sub_const 1).const_mul Ns
  rw [hder.deriv]
  ring

/-- Expanded about z = 1, the two-trap generating function equals 1 + p(z − 1) + p²(z − 1)²/2. -/
theorem two_trap_generating_function_expanded_about_one (z p : ℝ) (hz : 0 < z) (hp : 0 < p) :
    1 / 2 + (1 - p + p * z) ^ 2 / 2 = 1 + p * (z - 1) + p ^ 2 * (z - 1) ^ 2 / 2 := by
  ring

end ThresholdShiftsInAgeingPmosTransistors
